import Mathlib

/-!
# High-injection recombination at a carbon vacancy with three charge states

A carbon vacancy in 4H-SiC cycles through the charges 0, −1 and −2 by capturing one carrier at a time. The premises are steady state, equal electron and hole densities n = p (high injection), negligible thermal emission, the same capture coefficients for all vacancies and no other recombination path.

The positive capture coefficients are a1 for electrons at charge 0, b1 for holes at charge −1, a2 for electrons at charge −1 and b2 for holes at charge −2. The fraction of neutral vacancies is 1/(1 + a1/b1 + (a1/b1)(a2/b2)). The recombination coefficient, (a1 + (a1/b1)a2)/(1 + a1/b1 + (a1/b1)(a2/b2)), is the recombination rate per volume divided by n and by the density of all vacancies. For a defect with only the charges −1 and −2 it would be k2s = a2·b2/(a2 + b2).
-/

open Real

namespace HighInjectionRecombinationAtACarbon

/-- The derivative of the recombination coefficient with respect to b1, the hole capture coefficient at charge −1, equals the derivative of the neutral fraction with respect to b1 times the difference a1 − k2s. -/
theorem deriv_recombination_coeff_eq_deriv_neutral_fraction_mul (a1 b1 a2 b2 k2s : ℝ) (ha1 : 0 < a1) (hb1 : 0 < b1) (ha2 : 0 < a2) (hb2 : 0 < b2)
    (ek2s : k2s = a2 * b2 / (a2 + b2)) :
    deriv (fun b1 ↦ (a1 + a1 / b1 * a2) / (1 + a1 / b1 + a1 / b1 * (a2 / b2))) b1 = deriv (fun b1 ↦ 1 / (1 + a1 / b1 + a1 / b1 * (a2 / b2))) b1 * (a1 - k2s) := by
  subst ek2s
  have hder1 : HasDerivAt (fun b1 ↦ (a1 + a1 / b1 * a2) / (1 + a1 / b1 + a1 / b1 * (a2 / b2))) _ b1 :=
    ((((hasDerivAt_const _ a1).fun_div (hasDerivAt_id' _) (by positivity)).mul_const a2).const_add a1).fun_div ((((hasDerivAt_const _ a1).fun_div (hasDerivAt_id' _) (by positivity)).const_add 1).fun_add (((hasDerivAt_const _ a1).fun_div (hasDerivAt_id' _) (by positivity)).mul_const (a2 / b2))) (by positivity)
  have hder2 : HasDerivAt (fun b1 ↦ 1 / (1 + a1 / b1 + a1 / b1 * (a2 / b2))) _ b1 :=
    (hasDerivAt_const _ 1).fun_div ((((hasDerivAt_const _ a1).fun_div (hasDerivAt_id' _) (by positivity)).const_add 1).fun_add (((hasDerivAt_const _ a1).fun_div (hasDerivAt_id' _) (by positivity)).mul_const (a2 / b2))) (by positivity)
  rw [hder1.deriv, hder2.deriv]
  field_simp
  ring

/-- If the electron capture coefficient at charge 0 equals k2s, the recombination coefficient is k2s for every positive hole capture coefficient b1 at charge −1. -/
theorem recombination_coeff_eq_k2s_of_neutral_capture_eq_k2s (b1 a2 b2 k2s : ℝ) (hb1 : 0 < b1) (ha2 : 0 < a2) (hb2 : 0 < b2)
    (ek2s : k2s = a2 * b2 / (a2 + b2)) :
    (k2s + k2s / b1 * a2) / (1 + k2s / b1 + k2s / b1 * (a2 / b2)) = k2s := by
  subst ek2s
  field_simp
  ring

end HighInjectionRecombinationAtACarbon
